import Mathlib

/-!
# Force and closing time of a plate from its squeeze film

A constant force Fs presses a rigid plate (length Ls, width Ws) toward a parallel substrate through an incompressible Newtonian liquid of viscosity eta, without slip or inertia. The gap is g ≪ Ws ≪ Ls, v = −dg/dt is the closing speed, and G = dp/dx is the pressure gradient across the width. The gap starts at g0 and equals gsol at time ts.

Measured values of 1/g² are fitted by a straight line in time, with slope Bs and value Ys at a reference time. The fitted gap is gfit, with ts there counted from that reference time. The inferred force is Fsym = eta·Ls·Ws³·Bs/2. The line reaches gap g at time tsym, where the reference time is Tm, the weighted mean time of the readings. All variables are taken positive.
-/

open Real

namespace ForceAndClosingTimeOfA

/-- The velocity profile G·z·(z − g)/(2·eta), with z the height above the substrate, is zero at z = 0. -/
theorem velocity_vanishes_at_substrate (g G eta : ℝ) (hg : 0 < g) (hG : 0 < G) (heta : 0 < eta) :
    G * 0 * (0 - g) / (2 * eta) = 0 := by
  ring

/-- The velocity profile G·z·(z − g)/(2·eta) is zero at the plate, z = g. -/
theorem velocity_vanishes_at_plate (g G eta : ℝ) (hg : 0 < g) (hG : 0 < G) (heta : 0 < eta) :
    G * g * (g - g) / (2 * eta) = 0 := by
  ring

/-- The pressure above ambient, 6·eta·v·(Ws²/4 − x²)/g³ with x measured from the centre, is zero at the edge x = Ws/2. -/
theorem excess_pressure_vanishes_at_plate_edge (g v eta Ws : ℝ) (hg : 0 < g) (hv : 0 < v) (heta : 0 < eta) (hWs : 0 < Ws) :
    6 * eta * v * (Ws ^ 2 / 4 - (Ws / 2) ^ 2) / g ^ 3 = 0 := by
  ring

/-- The gap gsol = 1/√(1/g0² + 2·Fs·ts/(eta·Ls·Ws³)) satisfies the load balance −eta·Ls·Ws³·(d gsol/d ts)/gsol³ = Fs. -/
theorem gap_law_satisfies_load_balance (g0 eta Ws Ls Fs ts gsol : ℝ) (hg0 : 0 < g0) (heta : 0 < eta) (hWs : 0 < Ws)
    (hLs : 0 < Ls) (hFs : 0 < Fs) (hts : 0 < ts)
    (egsol : gsol = 1 / √(1 / g0 ^ 2 + 2 * Fs * ts / (eta * Ls * Ws ^ 3))) :
    (-eta) * Ls * Ws ^ 3 * deriv (fun ts ↦ 1 / √(1 / g0 ^ 2 + 2 * Fs * ts / (eta * Ls * Ws ^ 3))) ts / gsol ^ 3 = Fs := by
  subst egsol
  have hder : HasDerivAt (fun ts ↦ 1 / √(1 / g0 ^ 2 + 2 * Fs * ts / (eta * Ls * Ws ^ 3))) _ ts :=
    (hasDerivAt_const _ 1).fun_div (((((hasDerivAt_id' _).const_mul (2 * Fs)).div_const (eta * Ls * Ws ^ 3)).const_add (1 / g0 ^ 2)).sqrt (by positivity)) (by positivity)
  rw [hder.deriv]
  field_simp
  ring

/-- The derivative of 1/g² with respect to the gap g is −2/g³. -/
theorem deriv_inverse_square_gap (g : ℝ) (hg : 0 < g) :
    deriv (fun g ↦ 1 / g ^ 2) g = (-2) / g ^ 3 := by
  have hder : HasDerivAt (fun g ↦ 1 / g ^ 2) _ g :=
    (hasDerivAt_const _ 1).fun_div ((hasDerivAt_id' _).fun_pow 2) (by positivity)
  rw [hder.deriv]
  field_simp
  ring

/-- The derivative of the fitted gap gfit = 1/√(Ys + Bs·ts) with respect to the line's reference value Ys is −gfit³/2. -/
theorem deriv_fitted_gap_wrt_line_value (ts Ys Bs gfit : ℝ) (hts : 0 < ts) (hYs : 0 < Ys) (hBs : 0 < Bs)
    (egfit : gfit = 1 / √(Ys + Bs * ts)) :
    deriv (fun Ys ↦ 1 / √(Ys + Bs * ts)) Ys = (-gfit ^ 3) / 2 := by
  subst egfit
  have hder : HasDerivAt (fun Ys ↦ 1 / √(Ys + Bs * ts)) _ Ys :=
    (hasDerivAt_const _ 1).fun_div (((hasDerivAt_id' _).add_const (Bs * ts)).sqrt (by positivity)) (by positivity)
  rw [hder.deriv]
  ring

/-- The derivative of the fitted gap gfit = 1/√(Ys + Bs·ts) with respect to the slope Bs is −ts·gfit³/2. -/
theorem deriv_fitted_gap_wrt_slope (ts Ys Bs gfit : ℝ) (hts : 0 < ts) (hYs : 0 < Ys) (hBs : 0 < Bs)
    (egfit : gfit = 1 / √(Ys + Bs * ts)) :
    deriv (fun Bs ↦ 1 / √(Ys + Bs * ts)) Bs = (-ts) * gfit ^ 3 / 2 := by
  subst egfit
  have hder : HasDerivAt (fun Bs ↦ 1 / √(Ys + Bs * ts)) _ Bs :=
    (hasDerivAt_const _ 1).fun_div ((((hasDerivAt_id' _).mul_const ts).const_add Ys).sqrt (by positivity)) (by positivity)
  rw [hder.deriv]
  ring

/-- The logarithmic derivative of the inferred force with respect to the slope, (Bs/Fsym)·∂Fsym/∂Bs, equals 1. -/
theorem force_log_sensitivity_to_slope_eq_one (eta Ws Ls Bs Fsym : ℝ) (heta : 0 < eta) (hWs : 0 < Ws) (hLs : 0 < Ls) (hBs : 0 < Bs)
    (eFsym : Fsym = eta * Ls * Ws ^ 3 * Bs / 2) :
    Bs * deriv (fun Bs ↦ eta * Ls * Ws ^ 3 * Bs / 2) Bs / Fsym = 1 := by
  subst eFsym
  have hder : HasDerivAt (fun Bs ↦ eta * Ls * Ws ^ 3 * Bs / 2) _ Bs :=
    ((hasDerivAt_id' _).const_mul (eta * Ls * Ws ^ 3)).div_const 2
  rw [hder.deriv]
  field_simp

/-- The logarithmic derivative of the inferred force with respect to the viscosity, (eta/Fsym)·∂Fsym/∂eta, equals 1. -/
theorem force_log_sensitivity_to_viscosity_eq_one (eta Ws Ls Bs Fsym : ℝ) (heta : 0 < eta) (hWs : 0 < Ws) (hLs : 0 < Ls) (hBs : 0 < Bs)
    (eFsym : Fsym = eta * Ls * Ws ^ 3 * Bs / 2) :
    eta * deriv (fun eta ↦ eta * Ls * Ws ^ 3 * Bs / 2) eta / Fsym = 1 := by
  subst eFsym
  have hder : HasDerivAt (fun eta ↦ eta * Ls * Ws ^ 3 * Bs / 2) _ eta :=
    ((((hasDerivAt_id' _).mul_const Ls).mul_const (Ws ^ 3)).mul_const Bs).div_const 2
  rw [hder.deriv]
  field_simp

/-- The logarithmic derivative of the inferred force with respect to the plate width, (Ws/Fsym)·∂Fsym/∂Ws, equals 3. -/
theorem force_log_sensitivity_to_width_eq_three (eta Ws Ls Bs Fsym : ℝ) (heta : 0 < eta) (hWs : 0 < Ws) (hLs : 0 < Ls) (hBs : 0 < Bs)
    (eFsym : Fsym = eta * Ls * Ws ^ 3 * Bs / 2) :
    Ws * deriv (fun Ws ↦ eta * Ls * Ws ^ 3 * Bs / 2) Ws / Fsym = 3 := by
  subst eFsym
  have hder : HasDerivAt (fun Ws ↦ eta * Ls * Ws ^ 3 * Bs / 2) _ Ws :=
    ((((hasDerivAt_id' _).fun_pow 3).const_mul (eta * Ls)).mul_const Bs).div_const 2
  rw [hder.deriv]
  field_simp
  ring

/-- The time to reach gap g, tsym = Tm + (1/g² − Ys)/Bs, has derivative −(tsym − Tm)/Bs with respect to the slope Bs. -/
theorem deriv_closing_time_wrt_slope (g Ys Bs Tm tsym : ℝ) (hg : 0 < g) (hYs : 0 < Ys) (hBs : 0 < Bs) (hTm : 0 < Tm)
    (etsym : tsym = Tm + (1 / g ^ 2 - Ys) / Bs) :
    deriv (fun Bs ↦ Tm + (1 / g ^ 2 - Ys) / Bs) Bs = (-(tsym - Tm)) / Bs := by
  subst etsym
  have hder : HasDerivAt (fun Bs ↦ Tm + (1 / g ^ 2 - Ys) / Bs) _ Bs :=
    ((hasDerivAt_const _ (1 / g ^ 2 - Ys)).fun_div (hasDerivAt_id' _) (by positivity)).const_add Tm
  rw [hder.deriv]
  ring

end ForceAndClosingTimeOfA
